import Mathlib

/-!
# Seniority and the eigenvalue of the pair operator

A shell of 2·Om one-particle states holds n identical fermions. For spin-½ particles with orbital angular momentum l, Om = 2l + 1; for a shell with half-odd angular momentum jj, Om = jj + ½. The pair operator is Q = A†A, where A† creates a pair of zero angular momentum. A state of seniority v arises by applying A† p times to a v-particle state annihilated by A, so n = v + 2p. The pair commutation relations give it the eigenvalue p(Om − v − p + 1) of Q, which is taken as a premise. The theorems are algebraic identities for the eigenvalue written in terms of n and v, Q(n, v) = (n − v)(2·Om + 2 − n − v)/4, called Qf where it is named. All variables are treated as positive real numbers.
-/

open Real

namespace SeniorityAndTheEigenvalueOfThe

/-- At n = v + 2p, the expression Q(n, v) equals p(Om − v − p + 1), the eigenvalue for p pairs added to a pair-free state of v particles. -/
theorem pair_eigenvalue_eq_ladder_form (Om v p : ℝ) (hOm : 0 < Om) (hv : 0 < v) (hp : 0 < p) :
    (v + 2 * p - v) * (2 * Om + 2 - (v + 2 * p) - v) / 4 = p * (Om - v - p + 1) := by
  ring

/-- In an l shell, where Om = 2l + 1, Q(n, v) equals (n − v)(4l + 4 − n − v)/4. -/
theorem pair_eigenvalue_in_l_shell (n v l : ℝ) (hn : 0 < n) (hv : 0 < v) (hl : 0 < l) :
    (n - v) * (2 * (2 * l + 1) + 2 - n - v) / 4 = (n - v) * (4 * l + 4 - n - v) / 4 := by
  ring

/-- In a shell of angular momentum jj, where Om = jj + ½, Q(n, v) equals (n − v)(2·jj + 3 − n − v)/4. -/
theorem pair_eigenvalue_in_j_shell (n v jj : ℝ) (hn : 0 < n) (hv : 0 < v) (hjj : 0 < jj) :
    (n - v) * (2 * (jj + 1 / 2) + 2 - n - v) / 4 = (n - v) * (2 * jj + 3 - n - v) / 4 := by
  ring

/-- Q(n, v) equals T(T + 1) − T₀(T₀ − 1), with the quasi-spin T = (Om − v)/2 and its projection T₀ = (n − Om)/2. -/
theorem pair_eigenvalue_eq_quasi_spin_form (Om n v Qf : ℝ) (hOm : 0 < Om) (hn : 0 < n) (hv : 0 < v)
    (eQf : Qf = (n - v) * (2 * Om + 2 - n - v) / 4) :
    Qf = (Om - v) / 2 * ((Om - v) / 2 + 1) - (n - Om) / 2 * ((n - Om) / 2 - 1) := by
  subst eQf
  ring

/-- At fixed particle number n, the difference Q(n, v) − Q(n, v + 2) equals Om − v. -/
theorem pair_eigenvalue_gap_between_neighbouring_seniorities (Om n v Qf : ℝ) (hOm : 0 < Om) (hn : 0 < n) (hv : 0 < v)
    (eQf : Qf = (n - v) * (2 * Om + 2 - n - v) / 4) :
    Qf - (n - (v + 2)) * (2 * Om + 2 - n - (v + 2)) / 4 = Om - v := by
  subst eQf
  ring

/-- For three electrons in an f shell (n = 3, Om = 7), as in Nd³⁺ 4f³, Q(3, v) equals (3 − v)(13 − v)/4. -/
theorem pair_eigenvalue_for_three_f_electrons (v : ℝ) (hv : 0 < v) :
    (3 - v) * (2 * 7 + 2 - 3 - v) / 4 = (3 - v) * (13 - v) / 4 := by
  ring

end SeniorityAndTheEigenvalueOfThe
